import Mathlib

/-!
# Parameter identities for the relativistic Coulomb phase shift

An electron obeys the Dirac equation in the potential energy −a/r of a fixed, unscreened point nucleus of charge Ze, with ħ = c = 1. The coupling aa is a = Zα, where α is the fine-structure constant. The electron has mass m (mass), kinetic energy T (kin), total energy E = m + T (Es) and asymptotic momentum p = √(T(T + 2m)) (ps); a, m and T are positive. The Sommerfeld parameter η = aE/p, positive for attraction, is etas, or es in the derivative theorem; xis is ξ = am/p. The Dirac angular quantum number κ is kap, treated as any real number. The regular radial solution starts as r^γ, with γ² = κ² − a². The variable x = pr is the dimensionless radius, and phase shifts are measured against the phase φ(x) = x + η ln 2x.
-/

open Real

namespace ParameterIdentitiesForTheRelativisticCoulomb

/-- The Coulomb parameters η = aE/p and ξ = am/p satisfy κ² − a² + η² = κ² + ξ². -/
theorem kappa_sq_sub_coupling_sq_add_eta_sq_eq_kappa_sq_add_xi_sq (mass kin kap aa Es ps etas xis : ℝ) (hmass : 0 < mass) (hkin : 0 < kin) (haa : 0 < aa)
    (eEs : Es = mass + kin) (eps : ps = √(kin * (kin + 2 * mass)))
    (eetas : etas = aa * Es / ps) (exis : xis = aa * mass / ps) :
    kap ^ 2 - aa ^ 2 + etas ^ 2 = kap ^ 2 + xis ^ 2 := by
  subst exis eetas eps eEs
  field_simp
  rw [Real.sq_sqrt (by positivity)]
  ring

/-- For x > 0 and η > 0, the derivative of the phase φ(x) = x + η ln 2x with respect to the dimensionless radius x is 1 + η/x. -/
theorem deriv_coulomb_reference_phase (x es : ℝ) (hx : 0 < x) (hes : 0 < es) :
    deriv (fun x ↦ x + es * log (2 * x)) x = 1 + es / x := by
  have hder : HasDerivAt (fun x ↦ x + es * log (2 * x)) _ x :=
    (hasDerivAt_id' _).fun_add ((((hasDerivAt_id' _).const_mul 2).log (by positivity)).const_mul es)
  rw [hder.deriv]
  ring

/-- The difference η − ξ equals aT/p, the coupling times the kinetic energy divided by the momentum. -/
theorem eta_sub_xi_eq_coupling_mul_kinetic_div_momentum (mass kin aa Es ps etas xis : ℝ) (hmass : 0 < mass) (hkin : 0 < kin) (haa : 0 < aa)
    (eEs : Es = mass + kin) (eps : ps = √(kin * (kin + 2 * mass)))
    (eetas : etas = aa * Es / ps) (exis : xis = aa * mass / ps) :
    etas - xis = aa * kin / ps := by
  subst exis eetas eps eEs
  ring

/-- The ratio (η − ξ)/η equals T/E, the electron's kinetic energy divided by its total energy. -/
theorem eta_sub_xi_div_eta_eq_kinetic_div_total_energy (mass kin aa Es ps etas xis : ℝ) (hmass : 0 < mass) (hkin : 0 < kin) (haa : 0 < aa)
    (eEs : Es = mass + kin) (eps : ps = √(kin * (kin + 2 * mass)))
    (eetas : etas = aa * Es / ps) (exis : xis = aa * mass / ps) :
    (etas - xis) / etas = kin / Es := by
  subst exis eetas eps eEs
  field_simp
  ring

end ParameterIdentitiesForTheRelativisticCoulomb
